import Mathlib

/-!
# TEOS oxide growth with by-product inhibition

Adsorbed TEOS decays irreversibly on a surface and leaves oxide, while a volatile by-product competes for the same sites. The sites are identical, hold at most one molecule each and do not interact; the gas is ideal.

x and y are the adsorption constant times the partial pressure, for TEOS and by-product respectively. r is the rate constant k of the surface decay divided by that of TEOS desorption. For fast desorption (r → 0) the decay rate per site is k·x/(1 + x + y), and the coverages are x/(1 + x + y) for TEOS and y/(1 + x + y) for the by-product.

lam is the activity of TEOS and q the partition function of an adsorbed TEOS molecule; an empty site has weight 1, a by-product-filled one weight y. hT and hE are the molar adsorption enthalpies of TEOS and by-product, and es is the molar activation energy of the surface decay.
-/

open Real

namespace TeosOxideGrowthWithByProduct

/-- The steady-state decay rate at finite r lies below the fast-desorption rate by the fraction r(1 + y)/((1 + r)(1 + y) + x) of the latter. -/
theorem steady_state_rate_relative_shortfall (x y r : ℝ) (hx : 0 < x) (hy : 0 < y) (hr : 0 < r) :
    1 - x / ((1 + r) * (1 + y) + x) * (1 + x + y) / x = r * (1 + y) / ((1 + r) * (1 + y) + x) := by
  field_simp
  ring

/-- The activity of TEOS times the derivative of the logarithm of the one-site grand partition function with respect to that activity equals the weight of a TEOS-filled site divided by the grand partition function. -/
theorem teos_occupancy_from_grand_partition_function (y lam q : ℝ) (hy : 0 < y) (hlam : 0 < lam) (hq : 0 < q) :
    lam * deriv (fun lam ↦ log (1 + lam * q + y)) lam = lam * q / (1 + lam * q + y) := by
  have hder : HasDerivAt (fun lam ↦ log (1 + lam * q + y)) _ lam :=
    ((((hasDerivAt_id' _).mul_const q).const_add 1).add_const y).log (by positivity)
  rw [hder.deriv]
  ring

/-- In the fast-desorption rate law, the reaction order in TEOS is one minus the TEOS coverage. -/
theorem teos_order_eq_one_sub_teos_coverage (x y : ℝ) (hx : 0 < x) (hy : 0 < y) :
    x * deriv (fun x ↦ log (x / (1 + x + y))) x = 1 - x / (1 + x + y) := by
  have hder : HasDerivAt (fun x ↦ log (x / (1 + x + y))) _ x :=
    ((hasDerivAt_id' _).fun_div (((hasDerivAt_id' _).const_add 1).add_const y) (by positivity)).log (by positivity)
  rw [hder.deriv]
  field_simp

/-- In the fast-desorption rate law, the reaction order in the by-product is minus the by-product coverage. -/
theorem by_product_order_eq_neg_by_product_coverage (x y : ℝ) (hx : 0 < x) (hy : 0 < y) :
    y * deriv (fun y ↦ log (x / (1 + x + y))) y = (-y) / (1 + x + y) := by
  have hder : HasDerivAt (fun y ↦ log (x / (1 + x + y))) _ y :=
    ((hasDerivAt_const _ x).fun_div ((hasDerivAt_id' _).const_add (1 + x)) (by positivity)).log (by positivity)
  rw [hder.deriv]
  field_simp
  ring

/-- The apparent activation energy es + hT − (x·hT + y·hE)/(1 + x + y) has the derivative (x·hT − (1 + x)·hE)/(1 + x + y)² with respect to y at fixed x, hT, hE and es. -/
theorem deriv_apparent_activation_energy_by_product (x y hT hE es : ℝ) (hx : 0 < x) (hy : 0 < y) :
    deriv (fun y ↦ es + hT - (x * hT + y * hE) / (1 + x + y)) y = (x * hT - (1 + x) * hE) / (1 + x + y) ^ 2 := by
  have hder : HasDerivAt (fun y ↦ es + hT - (x * hT + y * hE) / (1 + x + y)) _ y :=
    ((((hasDerivAt_id' _).mul_const hE).const_add (x * hT)).fun_div ((hasDerivAt_id' _).const_add (1 + x)) (by positivity)).const_sub (es + hT)
  rw [hder.deriv]
  ring

end TeosOxideGrowthWithByProduct
